import Mathlib

/-!
# Pyroelectric detector: temperature oscillation and voltage response

A pyroelectric film between two electrodes absorbs radiation whose power is modulated at angular frequency w. Its temperature is taken as uniform, and the absorbed power is either stored in the film or lost to the surroundings. At time t, the modulated part of the absorbed power is es · cos(w t), with amplitude es, and th is the modulated temperature rise. Cs is the heat capacity of the film and Gs its heat-loss conductance.

For the voltage response, the film feeds a parallel resistance, and dielectric loss is neglected. The thermal time constant is a = Cs/Gs, and the electrical time constant b is the resistance times the film's capacitance. The voltage amplitude per incident power is then proportional to 1/√h, with h = (1 + (w a)²)(1 + (w b)²)/w².
-/

open Real

namespace PyroelectricDetectorTemperatureOscillationAndVoltage

/-- The given sinusoidal temperature rise satisfies the heat balance: the heat stored per unit time plus the heat lost per unit time equals the modulated absorbed power. -/
theorem temperature_oscillation_satisfies_heat_balance (w t Gs Cs es th : ℝ) (hw : 0 < w) (ht : 0 < t) (hGs : 0 < Gs) (hCs : 0 < Cs)
    (hes : 0 < es)
    (eth : th = es * (Gs * cos (w * t) + w * Cs * sin (w * t)) / (Gs ^ 2 + w ^ 2 * Cs ^ 2)) :
    Cs * deriv (fun t ↦ es * (Gs * cos (w * t) + w * Cs * sin (w * t)) / (Gs ^ 2 + w ^ 2 * Cs ^ 2)) t + Gs * th = es * cos (w * t) := by
  subst eth
  have hder : HasDerivAt (fun t ↦ es * (Gs * cos (w * t) + w * Cs * sin (w * t)) / (Gs ^ 2 + w ^ 2 * Cs ^ 2)) _ t :=
    (((((hasDerivAt_id' _).const_mul w).cos.const_mul Gs).fun_add (((hasDerivAt_id' _).const_mul w).sin.const_mul (w * Cs))).const_mul es).div_const (Gs ^ 2 + w ^ 2 * Cs ^ 2)
  rw [hder.deriv]
  field_simp
  ring

/-- The factor h in the voltage response equals the square of the sum of the thermal and electrical time constants plus the square of 1/w − w a b. -/
theorem voltage_response_factor_eq_sum_of_squares (w a b : ℝ) (hw : 0 < w) (ha : 0 < a) (hb : 0 < b) :
    (1 + (w * a) ^ 2) * (1 + (w * b) ^ 2) / w ^ 2 = (a + b) ^ 2 + (1 / w - w * a * b) ^ 2 := by
  field_simp
  ring

end PyroelectricDetectorTemperatureOscillationAndVoltage
